import Mathlib

/-!
# Solvent reorganisation energy of one polarisation mode and the barrier for electron transfer at an electrode

An ion in a polar solvent takes an electron from a metal electrode. The slow solvent polarisation is split into independent modes. A mode with wavenumber k and amplitude p is taken to have free energy (times ε₀) p²/(2·ch) + (r + k·p)²/(2·e1·k²). Here e1 is the high-frequency relative permittivity, ch the slow susceptibility, and e1 + ch the static permittivity. The ion's charge density has component r in this mode: r1 before transfer, r2 after. The corresponding equilibrium amplitudes pA and pB are given as −ch/(e1 + ch)·r/k.

L is the total reorganisation energy λ and g the free-energy change ΔF of the transfer. Along the line from the initial minimum (x = 0) to the final one (x = 1), the free energies before and after transfer are L·x² and L·(1 − x)² + g. The theorems assume e1, ch, k, r1, r2, L, g positive.
-/

open Real

namespace SolventReorganisationEnergyOfOnePolarisation

/-- With the ionic charge component held at r1, moving a mode from its equilibrium amplitude pA for r1 to its equilibrium amplitude pB for r2 changes its free energy (times ε₀) by (1/e1 − 1/(e1 + ch))·(r2 − r1)²/(2k²). -/
theorem reorganisation_energy_of_one_mode (e1 k ch r1 r2 pA pB : ℝ) (he1 : 0 < e1) (hk : 0 < k) (hch : 0 < ch) (hr1 : 0 < r1)
    (hr2 : 0 < r2) (epA : pA = (-ch) / (e1 + ch) * r1 / k)
    (epB : pB = (-ch) / (e1 + ch) * r2 / k) :
    pB ^ 2 / (2 * ch) + (r1 + k * pB) ^ 2 / (2 * e1 * k ^ 2) - (pA ^ 2 / (2 * ch) + (r1 + k * pA) ^ 2 / (2 * e1 * k ^ 2)) = (1 / e1 - 1 / (e1 + ch)) * (r2 - r1) ^ 2 / (2 * k ^ 2) := by
  subst epB epA
  field_simp
  ring

/-- At x = (1 + g/L)/2, the free energy before transfer, L·x², equals the barrier expression (L + g)²/(4L). -/
theorem initial_state_free_energy_at_crossing (g L : ℝ) (hg : 0 < g) (hL : 0 < L) :
    L * ((1 + g / L) / 2) ^ 2 = (L + g) ^ 2 / (4 * L) := by
  field_simp
  ring

/-- At x = (1 + g/L)/2, the free energy after transfer, L·(1 − x)² + g, equals the same barrier expression (L + g)²/(4L). -/
theorem final_state_free_energy_at_crossing (g L : ℝ) (hg : 0 < g) (hL : 0 < L) :
    L * (1 - (1 + g / L) / 2) ^ 2 + g = (L + g) ^ 2 / (4 * L) := by
  field_simp
  ring

end SolventReorganisationEnergyOfOnePolarisation
